import Mathlib

/-!
# Shrinkage of a linear regressor for SiGe recess depth

The SiGe recess depth d in a nanosheet structure is Gaussian over a training population, with mean mm and standard deviation ss. The reflectance at one wavelength is R = rr + gg·d + e, with offset rr, slope gg and independent zero-mean Gaussian noise e of standard deviation nn. Then xx = (R − rr)/gg is an unbiased depth estimate whose error has standard deviation us = nn/gg. The least-squares regressor f = a + bs·R has slope bs = gg·ss²/(gg²·ss² + nn²) and intercept a = mm − bs·(rr + gg·mm); these coefficients are taken as given. The shrinkage factor is ks = ss²/(ss² + us²). The error f − d splits into the independent parts ks·(xx − d) and −(1 − ks)·(d − mm). The theorems are algebraic identities, with mm, ss, gg, nn, rr and xx assumed positive.
-/

open Real

namespace ShrinkageOfALinearRegressorFor

/-- At reflectance rr + gg·xx, the regressor's prediction equals mm + ks·(xx − mm): the population mean plus ks times the deviation of the unbiased estimate from that mean. -/
theorem prediction_shrinks_estimate_toward_mean (mm ss gg nn rr xx bs us ks : ℝ) (hmm : 0 < mm) (hss : 0 < ss) (hgg : 0 < gg)
    (hnn : 0 < nn) (hrr : 0 < rr) (hxx : 0 < xx)
    (ebs : bs = gg * ss ^ 2 / (gg ^ 2 * ss ^ 2 + nn ^ 2)) (eus : us = nn / gg)
    (eks : ks = ss ^ 2 / (ss ^ 2 + us ^ 2)) :
    mm - bs * (rr + gg * mm) + bs * (rr + gg * xx) = mm + ks * (xx - mm) := by
  subst eks eus ebs
  field_simp
  ring

/-- The noise contribution ks²·us² and the shrinkage contribution (1 − ks)²·ss² to the regressor's mean squared error add up to ks·us², which is ks times the error variance of the unbiased estimate. -/
theorem noise_and_shrinkage_errors_sum_to_scaled_variance (ss gg nn us ks : ℝ) (hss : 0 < ss) (hgg : 0 < gg) (hnn : 0 < nn) (eus : us = nn / gg)
    (eks : ks = ss ^ 2 / (ss ^ 2 + us ^ 2)) :
    ks ^ 2 * us ^ 2 + (1 - ks) ^ 2 * ss ^ 2 = ks * us ^ 2 := by
  subst eks eus
  field_simp
  ring

end ShrinkageOfALinearRegressorFor
